import Mathlib

/-!
# Precursor decomposition in laminar tube flow

A dilute precursor flows through a hot tube of radius a and decomposes in the gas by a first-order reaction with constant rate constant k. The flow is steady with a parabolic velocity profile of mean velocity U, and temperature and gas density are uniform. Diffusion is neglected, the wall neither consumes nor releases precursor, and the inlet concentration is uniform.

The time a parcel of gas spends in the tube is t, and tau is the mean residence time, tube volume divided by volumetric flow. For t ≥ tau/2, the fraction of the volumetric flow that leaves within time t is 1 − tau²/(4t²).

At radius r and distance z from the inlet, w = 1 − r²/a² and x = kz/(2U). The precursor concentration divided by its inlet value is exp(−x/w).
-/

open Real

namespace PrecursorDecompositionInLaminarTubeFlow

/-- The derivative of the cumulative residence-time distribution 1 − tau²/(4t²) with respect to t is the residence-time density tau²/(2t³). -/
theorem deriv_cumulative_residence_time_eq_density (t tau : ℝ) (ht : 0 < t) (htau : 0 < tau) :
    deriv (fun t ↦ 1 - tau ^ 2 / (4 * t ^ 2)) t = tau ^ 2 / (2 * t ^ 3) := by
  have hder : HasDerivAt (fun t ↦ 1 - tau ^ 2 / (4 * t ^ 2)) _ t :=
    ((hasDerivAt_const _ (tau ^ 2)).fun_div (((hasDerivAt_id' _).fun_pow 2).const_mul 4) (by positivity)).const_sub 1
  rw [hder.deriv]
  field_simp
  ring

/-- The relative concentration c = exp(−x/w) satisfies the balance of convection and first-order reaction, w ∂c/∂x = −c. -/
theorem concentration_satisfies_species_balance (x w : ℝ) (hx : 0 < x) (hw : 0 < w) :
    w * deriv (fun x ↦ exp ((-x) / w)) x = -exp ((-x) / w) := by
  have hder : HasDerivAt (fun x ↦ exp ((-x) / w)) _ x :=
    ((hasDerivAt_id' _).fun_neg.div_const w).exp
  rw [hder.deriv]
  field_simp

/-- The relative concentration c = exp(−x/w) satisfies the scaling relation x ∂c/∂x + w ∂c/∂w = 0. -/
theorem concentration_satisfies_scaling_relation (x w : ℝ) (hx : 0 < x) (hw : 0 < w) :
    x * deriv (fun x ↦ exp ((-x) / w)) x + w * deriv (fun w ↦ exp ((-x) / w)) w = 0 := by
  have hder1 : HasDerivAt (fun x ↦ exp ((-x) / w)) _ x :=
    ((hasDerivAt_id' _).fun_neg.div_const w).exp
  have hder2 : HasDerivAt (fun w ↦ exp ((-x) / w)) _ w :=
    ((hasDerivAt_const _ (-x)).fun_div (hasDerivAt_id' _) (by positivity)).exp
  rw [hder1.deriv, hder2.deriv]
  field_simp
  ring

end PrecursorDecompositionInLaminarTubeFlow
